import Mathlib

/-!
# Cold smearing kernel and the entropy function of a family of smearing kernels

In a metal, smearing replaces the sharp Fermi step by a smooth occupation of width σ. For a level ε and chemical potential μ, x = (μ − ε)/σ. The occupation is the integral of a kernel from −∞ to x. The kernel is taken from the family da = (1 − 2·a·ua)·exp(−ua²)/√π, where a is a real parameter and ua = x − a; a = 0 is Gaussian smearing. The cold smearing kernel of Marzari and Vanderbilt is dc = (2 − √2·x)·exp(−uc²)/√π, where uc = x − 1/√2. Requiring the derivative of the grand potential with respect to a level's energy to equal that level's weighted occupation gives the condition dS/dx = −x·da on the entropy function S(x). The theorems take the expressions for ua, da, uc and dc as hypotheses.
-/

open Real

namespace ColdSmearingKernelAndTheEntropy

/-- At a = 1/√2, the kernel of the family equals the cold smearing kernel dc. -/
theorem family_kernel_at_inv_sqrt_two_eq_cold_kernel (x uc dc : ℝ) (euc : uc = x - 1 / √2) (edc : dc = (2 - √2 * x) * exp (-uc ^ 2) / √π) :
    (1 - 2 * (1 / √2) * (x - 1 / √2)) * exp (-(x - 1 / √2) ^ 2) / √π = dc := by
  subst edc euc
  field_simp
  rw [Real.sq_sqrt (by positivity)]
  ring

/-- For every real a, the entropy function S(x) = (1/2 − a² − a(x − a))·exp(−(x − a)²)/√π has the derivative −x·da with respect to x. -/
theorem entropy_function_deriv_eq_neg_x_mul_kernel (x a ua da : ℝ) (eua : ua = x - a) (eda : da = (1 - 2 * a * ua) * exp (-ua ^ 2) / √π) :
    deriv (fun x ↦ (1 / 2 - a ^ 2 - a * (x - a)) * exp (-(x - a) ^ 2) / √π) x = (-x) * da := by
  subst eda eua
  have hder : HasDerivAt (fun x ↦ (1 / 2 - a ^ 2 - a * (x - a)) * exp (-(x - a) ^ 2) / √π) _ x :=
    (((((hasDerivAt_id' _).sub_const a).const_mul a).const_sub (1 / 2 - a ^ 2)).fun_mul (((hasDerivAt_id' _).sub_const a).fun_pow 2).fun_neg.exp).div_const (√π)
  rw [hder.deriv]
  ring

end ColdSmearingKernelAndTheEntropy
